import Mathlib

/-!
# Temperature rise of a disc heater split into a square array

Heat flows steadily by Fourier's law into a half-space of constant conductivity kk. The unheated surface is insulated, and the temperature rise vanishes far away. For a surface point source, PP is its power and r the distance from it.

For a uniform disc heater, PP is its total power, aa its radius, PP/(π·aa²) its flux and T₀ = PP/(π·kk·aa) its central rise. It is split, at equal total power and flux, into an nn × nn square array (nn odd) of discs with radius aa/nn and pitch pp. The rise at the centre of the central disc is a self term, flux times piece radius over kk, plus a neighbour term treating the other discs as point sources. SS stands for the sum of 1/√(i² + j²) over integer pairs (i, j) ≠ (0, 0) with |i|, |j| ≤ (nn − 1)/2. All variables enter as positive reals.
-/

open Real

namespace TemperatureRiseOfADiscHeater

/-- For the temperature rise PP/(2π·kk·r), the outward heat flow through a hemisphere of radius r, which is −2π·r²·kk times the derivative of the rise with respect to r, equals the source power PP. -/
theorem point_source_heat_flow_through_hemisphere_eq_power (r kk PP : ℝ) (hr : 0 < r) (hkk : 0 < kk) (hPP : 0 < PP) :
    (-2) * π * r ^ 2 * kk * deriv (fun r ↦ PP / (2 * π * kk * r)) r = PP := by
  have hder : HasDerivAt (fun r ↦ PP / (2 * π * kk * r)) _ r :=
    (hasDerivAt_const _ PP).fun_div ((hasDerivAt_id' _).const_mul (2 * π * kk)) (by positivity)
  rw [hder.deriv]
  field_simp
  ring

/-- The self term (PP/(π·aa²))·(aa/nn)/kk plus the neighbour term PP·SS/(2π·kk·nn²·pp) equals (T₀/nn)·(1 + p*/pp), where T₀ = PP/(π·kk·aa) is the central rise of the unsplit disc and p* is the length aa·SS/(2·nn). -/
theorem array_rise_eq_self_term_times_pitch_factor (kk PP aa pp nn SS : ℝ) (hkk : 0 < kk) (hPP : 0 < PP) (haa : 0 < aa) (hpp : 0 < pp)
    (hnn : 0 < nn) (hSS : 0 < SS) :
    PP / (π * aa ^ 2) * (aa / nn) / kk + PP * SS / (2 * π * kk * nn ^ 2 * pp) = PP / (π * kk * aa) / nn * (1 + aa * SS / (2 * nn * pp)) := by
  field_simp

end TemperatureRiseOfADiscHeater
